import Mathlib

/-!
# Blade test on bonded wafers: energy release rate and stiffness sensitivities

A blade of thickness H holds open a crack between two bonded wafers. The crack length L runs from the line where the blade loads the wafers to the crack tip. Each wafer is treated as a linear elastic beam clamped at the tip, with small slopes and no shear deformation. X1 and X2 are the bending modulus times the cube of the thickness for wafers 1 and 2, that is, twelve times their bending stiffness per unit width. They combine to S = X1·X2/(X1 + X2), and the energy release rate at fixed blade thickness is taken as G = 3·H²·S/(8·L⁴). Em and d are the bending modulus and thickness of a single wafer: of each wafer when the two are equal, and otherwise of wafer 1, so that X1 = Em·d³.
-/

open Real

namespace BladeTestOnBondedWafersEnergy

/-- For two wafers of equal bending modulus and thickness, the energy release rate 3·H²·S/(8·L⁴) equals 3·Em·d³·H²/(16·L⁴). -/
theorem energy_release_rate_of_equal_wafers (L H Em d : ℝ) (hL : 0 < L) (hH : 0 < H) (hEm : 0 < Em) (hd : 0 < d) :
    3 * H ^ 2 * (Em * d ^ 3 * (Em * d ^ 3) / (Em * d ^ 3 + Em * d ^ 3)) / (8 * L ^ 4) = 3 * Em * d ^ 3 * H ^ 2 / (16 * L ^ 4) := by
  field_simp
  ring

/-- The derivative of ln S with respect to ln X1, at fixed X2, is X2/(X1 + X2). -/
theorem log_sensitivity_of_combined_stiffness_to_wafer_stiffness (X1 X2 : ℝ) (hX1 : 0 < X1) (hX2 : 0 < X2) :
    X1 * deriv (fun X1 ↦ log (X1 * X2 / (X1 + X2))) X1 = X2 / (X1 + X2) := by
  have hder : HasDerivAt (fun X1 ↦ log (X1 * X2 / (X1 + X2))) _ X1 :=
    (((hasDerivAt_id' _).mul_const X2).fun_div ((hasDerivAt_id' _).add_const X2) (by positivity)).log (by positivity)
  rw [hder.deriv]
  field_simp
  ring

/-- The derivative of ln S with respect to ln d, where d is the thickness of wafer 1, is 3·X2/(Em·d³ + X2) at fixed Em and X2. -/
theorem log_sensitivity_of_combined_stiffness_to_wafer_thickness (X2 Em d : ℝ) (hX2 : 0 < X2) (hEm : 0 < Em) (hd : 0 < d) :
    d * deriv (fun d ↦ log (Em * d ^ 3 * X2 / (Em * d ^ 3 + X2))) d = 3 * X2 / (Em * d ^ 3 + X2) := by
  have hder : HasDerivAt (fun d ↦ log (Em * d ^ 3 * X2 / (Em * d ^ 3 + X2))) _ d :=
    (((((hasDerivAt_id' _).fun_pow 3).const_mul Em).mul_const X2).fun_div ((((hasDerivAt_id' _).fun_pow 3).const_mul Em).add_const X2) (by positivity)).log (by positivity)
  rw [hder.deriv]
  field_simp
  ring

end BladeTestOnBondedWafersEnergy
